import Mathlib

/-!
# Wall conditions and wall field at gate-wrapped silicon corners

A gate wraps a long silicon body with sharp corners and uniform acceptor density N. The depleted silicon holds no mobile carriers, and all walls share one potential. In cross-section, the potential drop u from the walls obeys ∇²u = −g0 and vanishes on them. Here g0 = qN/εₛ, with elementary charge q and silicon permittivity εₛ.

The coordinate x runs from the apex along one wall, and y points perpendicularly into the silicon. The polar coordinates are r, the distance from the apex, and θ, the angle from that wall. The normal field on that wall is ∂u/∂y at y = 0.

Expressions for u are taken as given for three shapes: a right-angled corner, with sz the length scale in its logarithm; an acute wedge of opening angle wa; and a fully depleted wire whose cross-section is an equilateral triangle of side b.
-/

open Real

namespace WallConditionsAndWallFieldAt

/-- The leading form of the potential drop near a right-angled apex, −(g0/π) r² [sin 2θ (ln(r/sz) − 1/2) + θ cos 2θ] − g0 r² sin²θ / 2, is zero on the wall θ = 0. -/
theorem right_corner_leading_drop_vanishes_on_first_wall (r g0 sz : ℝ) (hr : 0 < r) (hg0 : 0 < g0) (hsz : 0 < sz) :
    (-(g0 / π)) * r ^ 2 * (sin (2 * 0) * (log (r / sz) - 1 / 2) + 0 * cos (2 * 0)) - g0 * r ^ 2 * (sin 0) ^ 2 / 2 = 0 := by
  norm_num

/-- For a wedge of opening angle wa with cos wa ≠ 0, the potential drop (g0 r²/4) [cos(2θ − wa)/cos wa − 1] is zero on the wall θ = wa. -/
theorem wedge_drop_vanishes_on_second_wall (r g0 wa : ℝ) (hr : 0 < r) (hg0 : 0 < g0) (hwa : 0 < wa) (hne : cos wa ≠ 0) :
    g0 * r ^ 2 / 4 * (cos (2 * wa - wa) / cos wa - 1) = 0 := by
  field_simp
  ring

/-- For the potential drop u = g0 y (√3 x − y)(√3 (b − x) − y)/(2√3 b) in the triangular wire, the normal field ∂u/∂y on the wall y = 0 equals (√3/2) g0 x (1 − x/b). -/
theorem triangular_wire_wall_field (g0 x b : ℝ) (hg0 : 0 < g0) (hx : 0 < x) (hb : 0 < b) :
    deriv (fun y ↦ g0 * y * (√3 * x - y) * (√3 * (b - x) - y) / (2 * √3 * b)) 0 = √3 / 2 * g0 * x * (1 - x / b) := by
  have hder : HasDerivAt (fun y ↦ g0 * y * (√3 * x - y) * (√3 * (b - x) - y) / (2 * √3 * b)) _ 0 :=
    ((((hasDerivAt_id' _).const_mul g0).fun_mul ((hasDerivAt_id' _).const_sub (√3 * x))).fun_mul ((hasDerivAt_id' _).const_sub (√3 * (b - x)))).div_const (2 * √3 * b)
  rw [hder.deriv]
  field_simp
  ring

end WallConditionsAndWallFieldAt
